import Mathlib

/-!
# Deflection of a resist line partly wetted by a liquid

Two parallel resist lines stand on a rigid substrate with liquid in the gap between them. Each line is treated as a long elastic plate, clamped at its foot and bending with small slopes. The pressure difference q between vapour and liquid pushes the line toward the gap from the foot up to the meniscus; above the meniscus the net pressure is zero and the line stays straight. Here b is the height of the meniscus above the foot, t the height of the line, and Dp its bending stiffness (bending moment per unit length of line, divided by curvature). At the meniscus the deflection is q b⁴/(8 Dp) and the slope is q b³/(6 Dp). The ratio r = b/t is the relative meniscus height. At given q, t and Dp, the deflection of the top is proportional to r³(4 − r).
-/

open Real

namespace DeflectionOfAResistLinePartly

/-- The deflection at the meniscus plus the slope there times the dry length t − b equals q b³(4t − b)/(24 Dp), the deflection of the top of the line. -/
theorem top_deflection_eq_meniscus_deflection_add_slope_mul_dry_length (b q Dp t : ℝ) (hb : 0 < b) (hq : 0 < q) (hDp : 0 < Dp) (ht : 0 < t) :
    q * b ^ 4 / (8 * Dp) + q * b ^ 3 / (6 * Dp) * (t - b) = q * b ^ 3 * (4 * t - b) / (24 * Dp) := by
  ring

/-- The derivative of the factor r³(4 − r) with respect to the relative meniscus height r is 4r²(3 − r). -/
theorem deriv_top_deflection_factor_wrt_relative_meniscus_height (r : ℝ) (hr : 0 < r) :
    deriv (fun r ↦ r ^ 3 * (4 - r)) r = 4 * r ^ 2 * (3 - r) := by
  have hder : HasDerivAt (fun r ↦ r ^ 3 * (4 - r)) _ r :=
    ((hasDerivAt_id' _).fun_pow 3).fun_mul ((hasDerivAt_id' _).const_sub 4)
  rw [hder.deriv]
  ring

end DeflectionOfAResistLinePartly
